import Mathlib

/-!
# Free sites and flux order in germanium growth from germane

Germanium grows from germane, which arrives with flux J on N_s sites per area, each free or holding one hydrogen atom, without correlations. A molecule meeting a free pair sticks with probability s and leaves n hydrogen atoms; hydrogen desorbs in first order with rate constant k. The instantaneous free-site fraction u obeys du/dt = k(1 − u − Lu²), where L = nsJ/(kN_s) > 0 is the ratio of filling rate to desorption rate constant.

The steady free-site fraction is vs = 2/(1 + √(1 + 4L)), so 1 − vs is the hydrogen coverage. The steady growth rate is R = R_des(1 − vs), with R_des its flux-independent, desorption-limited value. The order of growth in flux, ∂ln R/∂ln J at fixed temperature, is qs = 1/√(1 + 4L). The theorems take these closed forms for vs and qs as hypotheses.
-/

open Real

namespace FreeSitesAndFluxOrderIn

/-- The free-site fraction vs satisfies the steady hydrogen balance L·vs² = 1 − vs, in which adsorption on free pairs equals desorption. -/
theorem free_fraction_solves_steady_balance (L vs : ℝ) (hL : 0 < L) (evs : vs = 2 / (1 + √(1 + 4 * L))) :
    L * vs ^ 2 = 1 - vs := by
  subst evs
  grind

/-- In terms of the steady free-site fraction, the order qs = 1/√(1 + 4L) equals vs/(2 − vs). -/
theorem order_from_free_fraction (L qs vs : ℝ) (hL : 0 < L) (hne : 2 - vs ≠ 0) (eqs : qs = 1 / √(1 + 4 * L))
    (evs : vs = 2 / (1 + √(1 + 4 * L))) :
    vs / (2 - vs) = qs := by
  subst evs eqs
  grind

/-- The order alone determines the steady free-site fraction: vs = 2qs/(1 + qs). -/
theorem free_fraction_from_order (L qs vs : ℝ) (hL : 0 < L) (eqs : qs = 1 / √(1 + 4 * L))
    (evs : vs = 2 / (1 + √(1 + 4 * L))) :
    2 * qs / (1 + qs) = vs := by
  subst evs eqs
  field_simp
  ring

/-- The order alone determines the ratio of filling rate to desorption rate constant: L = (1 − qs²)/(4qs²). -/
theorem filling_ratio_from_order (L qs : ℝ) (hL : 0 < L) (eqs : qs = 1 / √(1 + 4 * L)) :
    (1 - qs ^ 2) / (4 * qs ^ 2) = L := by
  subst eqs
  field_simp
  rw [Real.sq_sqrt (by positivity)]
  ring

/-- The reciprocal of the steady hydrogen coverage, 1/(1 − vs), which is the ratio R_des/R, equals (1 + qs)/(1 − qs). -/
theorem inverse_coverage_from_order (L qs vs : ℝ) (hL : 0 < L) (hne : 1 - qs ≠ 0) (hne1 : 1 - vs ≠ 0)
    (eqs : qs = 1 / √(1 + 4 * L)) (evs : vs = 2 / (1 + √(1 + 4 * L))) :
    (1 + qs) / (1 - qs) = 1 / (1 - vs) := by
  subst evs eqs
  field_simp
  ring

/-- The steady free-site fraction can also be written as vs = (√(1 + 4L) − 1)/(2L). -/
theorem free_fraction_rationalized_form (L vs : ℝ) (hL : 0 < L) (evs : vs = 2 / (1 + √(1 + 4 * L))) :
    vs = (√(1 + 4 * L) - 1) / (2 * L) := by
  subst evs
  grind

/-- The slope of the order with respect to ln L, written as L times its derivative with respect to L, equals −qs(1 − qs²)/2. -/
theorem order_slope_in_log_filling_ratio (L qs : ℝ) (hL : 0 < L) (eqs : qs = 1 / √(1 + 4 * L)) :
    L * deriv (fun L ↦ 1 / √(1 + 4 * L)) L = (-qs) * (1 - qs ^ 2) / 2 := by
  subst eqs
  have hder : HasDerivAt (fun L ↦ 1 / √(1 + 4 * L)) _ L :=
    (hasDerivAt_const _ 1).fun_div ((((hasDerivAt_id' _).const_mul 4).const_add 1).sqrt (by positivity)) (by positivity)
  rw [hder.deriv]
  field_simp
  rw [Real.sq_sqrt (by positivity)]
  ring

/-- For u > 0, the rate of change of the free-site fraction in units of k, 1 − u − Lu², factorizes as −(u − vs)(1 + L(u + vs)). -/
theorem transient_balance_factorizes (L u vs : ℝ) (hL : 0 < L) (hu : 0 < u) (evs : vs = 2 / (1 + √(1 + 4 * L))) :
    1 - u - L * u ^ 2 = (-(u - vs)) * (1 + L * (u + vs)) := by
  subst evs
  grind

/-- Minus the derivative of 1 − u − Lu² with respect to u at u = vs, which is the linearized relaxation rate of the free-site fraction in units of k, equals 1/qs. -/
theorem linearized_relaxation_rate_eq_inverse_order (L qs vs : ℝ) (hL : 0 < L) (eqs : qs = 1 / √(1 + 4 * L))
    (evs : vs = 2 / (1 + √(1 + 4 * L))) :
    -deriv (fun u ↦ 1 - u - L * u ^ 2) vs = 1 / qs := by
  subst evs eqs
  have hder : HasDerivAt (fun u ↦ 1 - u - L * u ^ 2) _ (2 / (1 + √(1 + 4 * L))) :=
    ((hasDerivAt_id' _).const_sub 1).fun_sub (((hasDerivAt_id' _).fun_pow 2).const_mul L)
  rw [hder.deriv]
  grind

end FreeSitesAndFluxOrderIn
